import Mathlib

/-!
# Hole emission from interface levels in three-level charge pumping

In three-level charge pumping, the interface levels of an n-channel Si/SiO₂ transistor are first filled with holes. An intermediate gate voltage then lets them exchange holes with the valence band, while electron exchange is neglected. The surface Fermi level E_F is held at a fixed energy w above the valence band edge. A level at energy E has x = (E_F − E)/(kT). The time since the start of this holding phase, divided by τ, is s, where 1/τ is the hole capture rate and eˣ/τ the emission rate. The hole occupancy of the level is fh.

For the temperature dependence, v is the absolute temperature T and u = w/k. The thermal velocity is taken as proportional to T^(1/2) and the valence band density of states as proportional to T^(3/2), with w and the capture cross section constant. Then τ is exp(u/v)/v² up to a constant factor.
-/

open Real

namespace HoleEmissionFromInterfaceLevelsIn

/-- The explicit hole occupancy fh satisfies the rate equation dfh/ds = (1 − fh) − eˣ·fh, with hole capture as the gain and hole emission as the loss. -/
theorem hole_occupancy_satisfies_rate_equation (x s fh : ℝ) (hs : 0 < s)
    (efh : fh = (1 + exp x * exp ((-s) * (1 + exp x))) / (1 + exp x)) :
    deriv (fun s ↦ (1 + exp x * exp ((-s) * (1 + exp x))) / (1 + exp x)) s = 1 - fh - exp x * fh := by
  subst efh
  have hder : HasDerivAt (fun s ↦ (1 + exp x * exp ((-s) * (1 + exp x))) / (1 + exp x)) _ s :=
    ((((hasDerivAt_id' _).fun_neg.mul_const (1 + exp x)).exp.const_mul (exp x)).const_add 1).div_const (1 + exp x)
  rw [hder.deriv]
  field_simp
  ring

/-- The logarithmic derivative of the hole capture time with respect to temperature, d ln τ/d ln T, equals −w/(kT) − 2. -/
theorem capture_time_logarithmic_temperature_derivative (u v : ℝ) (hu : 0 < u) (hv : 0 < v) :
    v * deriv (fun v ↦ log (exp (u / v) / v ^ 2)) v = (-u) / v - 2 := by
  have hder : HasDerivAt (fun v ↦ log (exp (u / v) / v ^ 2)) _ v :=
    (((hasDerivAt_const _ u).fun_div (hasDerivAt_id' _) (by positivity)).exp.fun_div ((hasDerivAt_id' _).fun_pow 2) (by positivity)).log (by positivity)
  rw [hder.deriv]
  field_simp
  ring

end HoleEmissionFromInterfaceLevelsIn
